import Mathlib

/-!
# The zero of a two-pole density response for electrons in a box

Non-interacting electrons in a one-dimensional box of length L are driven by a potential proportional to g(x)cos ωt. The Kubo formula is assumed: the density mode G = ∫g(x)n(x)dx responds with χ_g = (2/ħ)Σₙ fₙ/(ω² − Ωₙ²), where Ωₙ are excitation frequencies and fₙ = Ωₙ|⟨0|G|n⟩|², summed over states of equal energy.

For two poles, O1 and O2 are Ω₁ and Ω₂, and f1 and f2 are their weights, all positive. Further, s is ω², chis is ħχ_g, z2 is ω₀² = (f₁Ω₂² + f₂Ω₁²)/(f₁ + f₂), and slope is ∂ln ω₀/∂ln f₂, written as f₂(∂ω₀²/∂f₂)/(2ω₀²).

For g = cos(4πx/L), a periodic box with closed shells, both spins and at least six electrons has two poles, with fₙ = Ωₙ. With hard walls, level i has energy ħω_L·i²/4, where ω_L = 2π²ħ/(mL²) and m is the effective mass; for six electrons this drive excites i → i + 4.
-/

open Real

namespace TheZeroOfATwoPole

/-- Away from its poles, the two-pole response satisfies ħχ_g = 2(f₁ + f₂)(ω² − ω₀²)/((ω² − Ω₁²)(ω² − Ω₂²)). Here ω₀² is the mean of the squared pole frequencies, each weighted by the other pole's weight. -/
theorem two_pole_response_over_common_denominator (s f1 f2 O1 O2 chis z2 : ℝ) (hs : 0 < s) (hf1 : 0 < f1) (hf2 : 0 < f2) (hO1 : 0 < O1)
    (hO2 : 0 < O2) (hne : s - O1 ^ 2 ≠ 0) (hne1 : s - O2 ^ 2 ≠ 0)
    (hne2 : (s - O1 ^ 2) * (s - O2 ^ 2) ≠ 0)
    (echis : chis = 2 * (f1 / (s - O1 ^ 2) + f2 / (s - O2 ^ 2)))
    (ez2 : z2 = (f1 * O2 ^ 2 + f2 * O1 ^ 2) / (f1 + f2)) :
    chis = 2 * (f1 + f2) * (s - z2) / ((s - O1 ^ 2) * (s - O2 ^ 2)) := by
  subst ez2 echis
  field_simp
  ring

/-- When each weight equals its pole frequency, fₙ = Ωₙ, the squared frequency of the zero is ω₀² = Ω₁Ω₂. -/
theorem squared_zero_eq_product_of_poles_of_weights_eq_frequencies (O1 O2 : ℝ) (hO1 : 0 < O1) (hO2 : 0 < O2) :
    (O1 * O2 ^ 2 + O2 * O1 ^ 2) / (O1 + O2) = O1 * O2 := by
  field_simp
  ring

/-- With f₁ and both pole frequencies fixed, the zero depends on the weight f₂ according to ∂ln ω₀/∂ln f₂ = −f₁f₂(Ω₂² − Ω₁²)/(2ω₀²(f₁ + f₂)²). -/
theorem log_derivative_of_zero_with_respect_to_second_weight (f1 f2 O1 O2 z2 slope : ℝ) (hf1 : 0 < f1) (hf2 : 0 < f2) (hO1 : 0 < O1) (hO2 : 0 < O2)
    (ez2 : z2 = (f1 * O2 ^ 2 + f2 * O1 ^ 2) / (f1 + f2))
    (eslope : slope = f2 * deriv (fun f2 ↦ (f1 * O2 ^ 2 + f2 * O1 ^ 2) / (f1 + f2)) f2 / (2 * z2)) :
    slope = (-f1) * f2 * (O2 ^ 2 - O1 ^ 2) / (2 * z2 * (f1 + f2) ^ 2) := by
  subst eslope ez2
  have hder : HasDerivAt (fun f2 ↦ (f1 * O2 ^ 2 + f2 * O1 ^ 2) / (f1 + f2)) _ f2 :=
    (((hasDerivAt_id' _).mul_const (O1 ^ 2)).const_add (f1 * O2 ^ 2)).fun_div ((hasDerivAt_id' _).const_add f1) (by positivity)
  rw [hder.deriv]
  field_simp
  ring

/-- With hard walls, the frequency of the transition from level i to level i + 4, in units of ω_L, is ((i + 4)² − i²)/4 = 2i + 4. -/
theorem hard_wall_transition_frequency (i : ℝ) (hi : 0 < i) :
    ((i + 4) ^ 2 - i ^ 2) / 4 = 2 * i + 4 := by
  ring

end TheZeroOfATwoPole
